import Mathlib

/-!
# Two identities for electron–hole-pair damping in the resonant-level model

An adsorbate vibration of angular frequency ω shifts the energy of one orbital hybridised with a wide, flat metal band. Electrons are independent, the temperature is zero, and energies are measured from the Fermi level. The orbital's projected density of states per spin is the Lorentzian ρ(ε) = g/(π(x² + g²)). Here g is its half width at half maximum, p is the orbital energy, and x = ε − p is the electron energy ε measured from the resonance centre. The vibrational quantum is w = ħω.

The golden-rule decay rate of the first excited vibrational state is proportional to the integral of ρ(ε)ρ(ε + w) over −w ≤ ε ≤ 0. The orbital's occupation per spin, the integral of ρ up to the Fermi level, is 1/2 − arctan(p/g)/π. These expressions are taken as given; the theorems prove one algebra step and one calculus step.
-/

open Real

namespace TwoIdentitiesForElectronHolePair

/-- For positive half width g and vibrational quantum w, the reciprocal of the product of the Lorentzian denominators x² + g² and (x + w)² + g² splits into partial fractions. It equals the sum of (w − 2x)/(x² + g²) and (2(x + w) + w)/((x + w)² + g²), divided by w(w² + 4g²). -/
theorem lorentzian_product_partial_fractions (x g w : ℝ) (hg : 0 < g) (hw : 0 < w) (hne : (x ^ 2 + g ^ 2) * ((x + w) ^ 2 + g ^ 2) ≠ 0)
    (hne1 : x ^ 2 + g ^ 2 ≠ 0) (hne2 : (x + w) ^ 2 + g ^ 2 ≠ 0) :
    1 / ((x ^ 2 + g ^ 2) * ((x + w) ^ 2 + g ^ 2)) = ((w - 2 * x) / (x ^ 2 + g ^ 2) + (2 * (x + w) + w) / ((x + w) ^ 2 + g ^ 2)) / (w * (w ^ 2 + 4 * g ^ 2)) := by
  field_simp
  ring

/-- For positive half width g and an orbital above the Fermi level (p > 0), the derivative of the occupation per spin 1/2 − arctan(p/g)/π with respect to the orbital energy p is −g/(π(p² + g²)). This is minus the projected density of states per spin at the Fermi level. -/
theorem occupation_derivative_wrt_orbital_energy (g p : ℝ) (hg : 0 < g) (hp : 0 < p) :
    deriv (fun p ↦ 1 / 2 - arctan (p / g) / π) p = (-g) / (π * (p ^ 2 + g ^ 2)) := by
  have hder : HasDerivAt (fun p ↦ 1 / 2 - arctan (p / g) / π) _ p :=
    (((hasDerivAt_id' _).div_const g).arctan.div_const π).const_sub (1 / 2)
  rw [hder.deriv]
  field_simp
  ring

end TwoIdentitiesForElectronHolePair
